import Mathlib

/-!
# Dopant transfer across a segregating germanium–silicon interface

Germanium with uniform initial phosphorus concentration c0 meets undoped silicon. Both are half-spaces; the interface is fixed and stores no dopant. Dopant moves by diffusion alone, with constant diffusivities d1 (germanium) and d2 (silicon). The interface concentrations are in equilibrium, with constant segregation coefficient mm, germanium side over silicon side.

The theorems take the following results of the diffusion problem as given. With rs = √(d2/d1)/mm, the germanium-side interface concentration is cis = c0/(1 + rs), and the silicon-side one is cis/mm. The dose transferred per unit area after time tt is qsym = 2·(cis/mm)·√(d2·tt/π). The quantity ws = 1/(1 + rs) is silicon's share of the sum of the transfer resistances, 1/√d1 for germanium and mm/√d2 for silicon. The parameters c0, d1, d2, mm and tt are positive.
-/

open Real

namespace DopantTransferAcrossASegregatingGermanium

/-- The silicon-side interface concentration cis/mm equals c0/(mm + √(d2/d1)). -/
theorem silicon_side_interface_concentration (d1 d2 mm c0 rs cis : ℝ) (hd1 : 0 < d1) (hd2 : 0 < d2) (hmm : 0 < mm) (hc0 : 0 < c0)
    (ers : rs = √(d2 / d1) / mm) (ecis : cis = c0 / (1 + rs)) :
    cis / mm = c0 / (mm + √(d2 / d1)) := by
  subst ecis ers
  field_simp

/-- At fixed time, diffusivities and initial concentration, the derivative of the logarithm of the dose with respect to the logarithm of the segregation coefficient, written as mm·(∂qsym/∂mm)/qsym, equals −ws. -/
theorem dose_log_log_slope_in_segregation_coefficient (tt d1 d2 mm c0 rs cis qsym ws : ℝ) (htt : 0 < tt) (hd1 : 0 < d1) (hd2 : 0 < d2)
    (hmm : 0 < mm) (hc0 : 0 < c0) (ers : rs = √(d2 / d1) / mm) (ecis : cis = c0 / (1 + rs))
    (eqsym : qsym = 2 * cis / mm * √(d2 * tt / π)) (ews : ws = 1 / (1 + rs)) :
    mm * deriv (fun mm ↦ 2 * (c0 / (1 + √(d2 / d1) / mm)) / mm * √(d2 * tt / π)) mm / qsym = -ws := by
  subst ews eqsym ecis ers
  have hder : HasDerivAt (fun mm ↦ 2 * (c0 / (1 + √(d2 / d1) / mm)) / mm * √(d2 * tt / π)) _ mm :=
    ((((hasDerivAt_const _ c0).fun_div (((hasDerivAt_const _ (√(d2 / d1))).fun_div (hasDerivAt_id' _) (by positivity)).const_add 1) (by positivity)).const_mul 2).fun_div (hasDerivAt_id' _) (by positivity)).mul_const (√(d2 * tt / π))
  rw [hder.deriv]
  field_simp
  ring

/-- Doubling the segregation coefficient at fixed time, diffusivities and initial concentration multiplies the dose by 1/(1 + ws), where ws is silicon's share of the resistance before the doubling. -/
theorem dose_ratio_on_doubling_segregation_coefficient (tt d1 d2 mm c0 rs cis qsym ws : ℝ) (htt : 0 < tt) (hd1 : 0 < d1) (hd2 : 0 < d2)
    (hmm : 0 < mm) (hc0 : 0 < c0) (ers : rs = √(d2 / d1) / mm) (ecis : cis = c0 / (1 + rs))
    (eqsym : qsym = 2 * cis / mm * √(d2 * tt / π)) (ews : ws = 1 / (1 + rs)) :
    2 * (c0 / (1 + √(d2 / d1) / (2 * mm))) / (2 * mm) * √(d2 * tt / π) / qsym = 1 / (1 + ws) := by
  subst ews eqsym ecis ers
  field_simp
  ring

/-- If the segregation coefficient mm is replaced by 1, the relative error in the germanium-side interface concentration is −rs times the relative error in the dose. Here rs and the reference values of both errors are those for the original mm. -/
theorem interface_and_dose_errors_on_omitting_segregation (tt d1 d2 mm c0 rs cis qsym : ℝ) (htt : 0 < tt) (hd1 : 0 < d1) (hd2 : 0 < d2)
    (hmm : 0 < mm) (hc0 : 0 < c0) (ers : rs = √(d2 / d1) / mm) (ecis : cis = c0 / (1 + rs))
    (eqsym : qsym = 2 * cis / mm * √(d2 * tt / π)) :
    c0 / (1 + √(d2 / d1) / 1) / cis - 1 = rs * (1 - 2 * (c0 / (1 + √(d2 / d1) / 1)) / 1 * √(d2 * tt / π) / qsym) := by
  subst eqsym ecis ers
  field_simp
  ring

end DopantTransferAcrossASegregatingGermanium
